import Mathlib

/-!
# Projected and Lagrangian pair energies at a fixed geminal amplitude

A geminal cx·Qfφ corrects a closed-shell Hartree–Fock pair energy at second order, uncoupled from other geminals and conventional doubles. Here φ is a normalized singlet or triplet function of orbitals i, j; f(r₁₂) is the correlation factor; Q projects onto unoccupied pairs outside the conventional doubles space. With Fock operators F and orbital energies ε, Vx = ⟨φ|fQr₁₂⁻¹|φ⟩ and Bx = ⟨φ|fQ(F₁+F₂−εᵢ−εⱼ)Qf|φ⟩, assumed positive. The spin weight w is 1 (singlet) or 3 (triplet). At amplitude cx, the projected energy is E = w·cx·Vx, the residual Ω = Vx + Bx·cx, and the Lagrangian L = E + lam·Ω, with multiplier lam. En and Ln denote E and L at a fixed amplitude cp, with lam = w·cp. The singlet and triplet amplitudes are xs and xt, their residuals Os and Ot.
-/

open Real

namespace ProjectedAndLagrangianPairEnergiesAt

/-- The geminal residual Vx + Bx·cx vanishes at the optimal amplitude c₀ = −Vx/Bx. -/
theorem residual_vanishes_at_optimal_amplitude (Vx Bx : ℝ) (hBx : 0 < Bx) :
    Vx + Bx * ((-Vx) / Bx) = 0 := by
  field_simp
  ring

/-- At the amplitude c₀ = −Vx/Bx, the projected energy equals the optimal energy E₀ = −w·Vx²/Bx. -/
theorem projected_energy_at_optimal_amplitude (Vx Bx w : ℝ) (hBx : 0 < Bx) (hw : 0 < w) :
    w * ((-Vx) / Bx) * Vx = (-w) * Vx ^ 2 / Bx := by
  ring

/-- For any amplitude and multiplier, the Lagrangian's deviation from the optimal energy factorizes as L − E₀ = Bx·(cx − c₀)·(lam − w·c₀). -/
theorem lagrangian_error_factorizes (Vx cx lam Bx w : ℝ) (hBx : 0 < Bx) (hw : 0 < w) :
    w * cx * Vx + lam * (Vx + Bx * cx) + w * Vx ^ 2 / Bx = Bx * (cx + Vx / Bx) * (lam + w * Vx / Bx) := by
  field_simp
  ring

/-- With the multiplier lam = w·cx, the Lagrangian equals w·(2·cx·Vx + Bx·cx²). -/
theorem lagrangian_with_multiplier_weight_times_amplitude (Vx cx Bx w : ℝ) (hBx : 0 < Bx) (hw : 0 < w) :
    w * cx * Vx + w * cx * (Vx + Bx * cx) = w * (2 * cx * Vx + Bx * cx ^ 2) := by
  ring

/-- The derivative of the Lagrangian w·(2·cx·Vx + Bx·cx²) with respect to the amplitude cx is 2w times the residual. -/
theorem lagrangian_derivative_proportional_to_residual (Vx cx Bx w : ℝ) (hBx : 0 < Bx) (hw : 0 < w) :
    deriv (fun cx ↦ w * (2 * cx * Vx + Bx * cx ^ 2)) cx = 2 * w * (Vx + Bx * cx) := by
  have hder : HasDerivAt (fun cx ↦ w * (2 * cx * Vx + Bx * cx ^ 2)) _ cx :=
    ((((hasDerivAt_id' _).const_mul 2).mul_const Vx).fun_add (((hasDerivAt_id' _).fun_pow 2).const_mul Bx)).const_mul w
  rw [hder.deriv]
  ring

/-- With lam = w·cx, the Lagrangian's deviation from the optimal energy is L − E₀ = w·Bx·(cx − c₀)². -/
theorem lagrangian_error_quadratic_in_amplitude_error (Vx cx Bx w : ℝ) (hBx : 0 < Bx) (hw : 0 < w) :
    w * (2 * cx * Vx + Bx * cx ^ 2) + w * Vx ^ 2 / Bx = w * Bx * (cx + Vx / Bx) ^ 2 := by
  field_simp
  ring

/-- The projected energy's deviation from the optimal energy is E − E₀ = w·Vx·(cx − c₀). -/
theorem projected_energy_error_linear_in_amplitude_error (Vx cx Bx w : ℝ) (hBx : 0 < Bx) (hw : 0 < w) :
    w * cx * Vx + w * Vx ^ 2 / Bx = w * Vx * (cx + Vx / Bx) := by
  ring

/-- With direct and exchange amplitudes a = (xs + xt)/2 and b = (xs − xt)/2 and residuals Ω± = (Os ± Ot)/2, the spin-weighted sum xs·Os + 3·xt·Ot equals 2·[(2a − b)·Ω₊ + (2b − a)·Ω₋]. -/
theorem multiplier_term_in_direct_and_exchange_form (Os Ot xs xt : ℝ) :
    xs * Os + 3 * xt * Ot = 2 * ((2 * (xs + xt) / 2 - (xs - xt) / 2) * (Os + Ot) / 2 + (2 * (xs - xt) / 2 - (xs + xt) / 2) * (Os - Ot) / 2) := by
  ring

/-- For positive w, cp, En and Ln, the matrix elements Vx = En/(w·cp) and Bx = (Ln − 2·En)/(w·cp²) give back Ln as the Lagrangian at amplitude cp. -/
theorem inferred_matrix_elements_reproduce_lagrangian (w cp En Ln : ℝ) (hw : 0 < w) (hcp : 0 < cp) (hEn : 0 < En) (hLn : 0 < Ln) :
    w * (2 * cp * (En / (w * cp)) + (Ln - 2 * En) / (w * cp ^ 2) * cp ^ 2) = Ln := by
  field_simp
  ring

/-- For positive w, cp, En and Ln with Ln ≠ 2·En, inserting Vx = En/(w·cp) and Bx = (Ln − 2·En)/(w·cp²) into c₀ = −Vx/Bx gives cp·En/(2·En − Ln). -/
theorem optimal_amplitude_from_two_energies (w cp En Ln : ℝ) (hw : 0 < w) (hcp : 0 < cp) (hEn : 0 < En) (hLn : 0 < Ln)
    (hne : (Ln - 2 * En) / (w * cp ^ 2) ≠ 0) (hne1 : 2 * En - Ln ≠ 0) :
    (-(En / (w * cp))) / ((Ln - 2 * En) / (w * cp ^ 2)) = cp * En / (2 * En - Ln) := by
  grind

/-- For positive w, cp, En and Ln with Ln ≠ 2·En, inserting Vx = En/(w·cp) and Bx = (Ln − 2·En)/(w·cp²) into E₀ = −w·Vx²/Bx gives En²/(2·En − Ln). -/
theorem optimal_energy_from_two_energies (w cp En Ln : ℝ) (hw : 0 < w) (hcp : 0 < cp) (hEn : 0 < En) (hLn : 0 < Ln)
    (hne : (Ln - 2 * En) / (w * cp ^ 2) ≠ 0) (hne1 : 2 * En - Ln ≠ 0) :
    (-w) * (En / (w * cp)) ^ 2 / ((Ln - 2 * En) / (w * cp ^ 2)) = En ^ 2 / (2 * En - Ln) := by
  grind

end ProjectedAndLagrangianPairEnergiesAt
